import Mathlib

/-!
# Residual layer and pattern density in imprinted polymer films

A stamp with vertical-walled cavities of depth d is pressed into an incompressible polymer film of initial thickness h0 on a flat substrate. Protrusions cover the area fraction f, and the polymer fills all cavities. Without net flow across a region's edge, the residual layer under the protrusions has thickness h0 − (1 − f)·d.

Regions 1 and 2 have protrusion fractions f1 and f2 and areas A1 and A2. If isolated, they have residual thicknesses hr1 and hr2. If they exchange polymer under one common protrusion plane, Qflat = (f1 − f2)·d·A1·A2/(A1 + A2) is the net volume passing from region 1 to region 2, fbar is the area-weighted mean of f1 and f2, and hcommon = h0 − (1 − fbar)·d is the shared residual thickness. A vertical etch lowers all exposed upward-facing polymer surfaces equally.
-/

open Real

namespace ResidualLayerAndPatternDensityIn

/-- The derivative of the residual thickness h0 − (1 − f)·d with respect to the protrusion fraction f is the cavity depth d. -/
theorem deriv_residual_thickness_wrt_protrusion_fraction (d h0 f : ℝ) (hd : 0 < d) (hh0 : 0 < h0) (hf : 0 < f) :
    deriv (fun f ↦ h0 - (1 - f) * d) f = d := by
  have hder : HasDerivAt (fun f ↦ h0 - (1 - f) * d) _ f :=
    (((hasDerivAt_id' _).const_sub 1).mul_const d).const_sub h0
  rw [hder.deriv]
  ring

/-- The polymer volume displaced by the protrusions per unit area of the region, f·(1 − f)·d, has the derivative (1 − 2f)·d with respect to the protrusion fraction f. -/
theorem deriv_displaced_volume_wrt_protrusion_fraction (d f : ℝ) (hd : 0 < d) (hf : 0 < f) :
    deriv (fun f ↦ f * (1 - f) * d) f = (1 - 2 * f) * d := by
  have hder : HasDerivAt (fun f ↦ f * (1 - f) * d) _ f :=
    ((hasDerivAt_id' _).fun_mul ((hasDerivAt_id' _).const_sub 1)).mul_const d
  rw [hder.deriv]
  ring

/-- At protrusion fraction 1/2, the displaced polymer volume per unit area is d/4. -/
theorem displaced_volume_at_half_coverage (d : ℝ) (hd : 0 < d) :
    1 / 2 * (1 - 1 / 2) * d = d / 4 := by
  ring

/-- With the residual thickness hcommon and filled cavities, the polymer volume in region 1 equals its initial volume minus the transferred volume Qflat. -/
theorem volume_balance_region_one_with_common_residual_layer (d h0 f1 f2 A1 A2 Qflat fbar hcommon : ℝ) (hd : 0 < d) (hh0 : 0 < h0) (hf1 : 0 < f1)
    (hf2 : 0 < f2) (hA1 : 0 < A1) (hA2 : 0 < A2)
    (eQflat : Qflat = (f1 - f2) * d * A1 * A2 / (A1 + A2))
    (efbar : fbar = (A1 * f1 + A2 * f2) / (A1 + A2))
    (ehcommon : hcommon = h0 - (1 - fbar) * d) :
    A1 * (hcommon + (1 - f1) * d) = A1 * h0 - Qflat := by
  subst ehcommon efbar eQflat
  field_simp
  ring

/-- With the residual thickness hcommon and filled cavities, the polymer volume in region 2 equals its initial volume plus the transferred volume Qflat. -/
theorem volume_balance_region_two_with_common_residual_layer (d h0 f1 f2 A1 A2 Qflat fbar hcommon : ℝ) (hd : 0 < d) (hh0 : 0 < h0) (hf1 : 0 < f1)
    (hf2 : 0 < f2) (hA1 : 0 < A1) (hA2 : 0 < A2)
    (eQflat : Qflat = (f1 - f2) * d * A1 * A2 / (A1 + A2))
    (efbar : fbar = (A1 * f1 + A2 * f2) / (A1 + A2))
    (ehcommon : hcommon = h0 - (1 - fbar) * d) :
    A2 * (hcommon + (1 - f2) * d) = A2 * h0 + Qflat := by
  subst ehcommon efbar eQflat
  field_simp
  ring

/-- After an etch of depth hr1, the tops of the polymer lines in region 2, initially at height hr2 + d, stand at height (1 − (f1 − f2))·d above the substrate. -/
theorem line_top_height_in_region_two_after_etch (d h0 f1 f2 hr1 hr2 : ℝ) (hd : 0 < d) (hh0 : 0 < h0) (hf1 : 0 < f1) (hf2 : 0 < f2)
    (ehr1 : hr1 = h0 - (1 - f1) * d) (ehr2 : hr2 = h0 - (1 - f2) * d) :
    hr2 + d - hr1 = (1 - (f1 - f2)) * d := by
  subst ehr2 ehr1
  ring

end ResidualLayerAndPatternDensityIn
